import Mathlib

/-!
# First-order wavefunction of a hydrogenic donor under a quadrupole perturbation

A donor binds one electron of isotropic mass in a dielectric. In effective atomic units its Hamiltonian is H₀ = −∇²/2 − 1/r, with ground state ψ₀ = exp(−r)/√π and energy E₀ = −1/2. Here r is the distance from the donor in effective Bohr radii. The perturbation −FQ, with strength F and Q = r²P₂(cos θ), changes ψ₀ in first order by Fχ, where (H₀ − E₀)χ = Qψ₀. The two lowest l = 2 Sturmian functions, S₀ = Qψ₀ and S₁ = (6 − 2r)S₀, satisfy (H₀ − E₀)Sₖ = (k + 2)Sₖ/r, which is taken as given. The symbols S0, S1 and chi denote the radial parts of S₀, S₁ and χ, with the common factor P₂(cos θ)/√π removed. In the same convention, the source Qψ₀ has the radial part r² exp(−r).
-/

open Real

namespace FirstOrderWavefunctionOfAHydrogenic

/-- For r > 0, the radial part r² exp(−r) of the quadrupole source equals (3·S0 − S1/2)/r, where S0 = r² exp(−r) and S1 = (6 − 2r)·S0 are the radial Sturmians. -/
theorem quadrupole_source_in_two_sturmians (r S0 S1 : ℝ) (hr : 0 < r) (eS0 : S0 = r ^ 2 * exp (-r)) (eS1 : S1 = (6 - 2 * r) * S0) :
    (3 * S0 - S1 / 2) / r = r ^ 2 * exp (-r) := by
  subst eS1 eS0
  field_simp
  ring

/-- For r > 0, the combination (3/2)·S0 − (1/6)·S1 of the radial Sturmians equals chi = (r²/2 + r³/3) exp(−r), the radial part of the first-order function. -/
theorem sturmian_combination_eq_first_order_radial_function (r S0 S1 chi : ℝ) (hr : 0 < r) (eS0 : S0 = r ^ 2 * exp (-r))
    (eS1 : S1 = (6 - 2 * r) * S0) (echi : chi = (r ^ 2 / 2 + r ^ 3 / 3) * exp (-r)) :
    3 * S0 / 2 - S1 / 6 = chi := by
  subst echi eS1 eS0
  ring

end FirstOrderWavefunctionOfAHydrogenic
